import Mathlib

/-!
# Capture rate and migration length of dopant–interstitial pairs

A substitutional dopant atom is immobile until it captures a self-interstitial; the pair then diffuses until it dissociates. Every interstitial reaching the capture radius Rs is captured, there is no interaction farther out, and the flow is steady. At distance rho from the dopant, the interstitial concentration is then Cinf·(1 − Rs/rho), where Cinf is the concentration far away. DI is the interstitial diffusivity, and the derivative is taken with respect to rho.

All species are dilute. At equilibrium the pair concentration is Keq·Cs·Cinf, with Keq the pairing equilibrium constant (a volume) and Cs the concentration of substitutional dopant. Pairs are lost only by dissociation, at the rate rback per pair, which is fixed by detailed balance with capture. With dp the pair diffusivity, the squared migration length is defined as dp/rback. All quantities are positive.
-/

open Real

namespace CaptureRateAndMigrationLengthOf

/-- For the concentration profile Cinf·(1 − Rs/rho), the inward diffusive flow of interstitials through a sphere of radius rho around the dopant equals 4π·Rs·DI·Cinf, independent of rho. -/
theorem inward_interstitial_flow_eq_capture_rate (DI Cinf Rs rho : ℝ) (hDI : 0 < DI) (hCinf : 0 < Cinf) (hRs : 0 < Rs) (hrho : 0 < rho) :
    4 * π * rho ^ 2 * DI * deriv (fun rho ↦ Cinf * (1 - Rs / rho)) rho = 4 * π * Rs * DI * Cinf := by
  have hder : HasDerivAt (fun rho ↦ Cinf * (1 - Rs / rho)) _ rho :=
    (((hasDerivAt_const _ Rs).fun_div (hasDerivAt_id' _) (by positivity)).const_sub 1).const_mul Cinf
  rw [hder.deriv]
  field_simp
  ring

/-- If the dissociation rate rback is the capture rate per volume, 4π·Rs·DI·Cinf·Cs, divided by the equilibrium pair concentration, then the squared migration length dp/rback equals dp·Keq/(4π·Rs·DI), which contains neither Cinf nor Cs. -/
theorem migration_length_sq_of_detailed_balance (DI Cinf Rs Keq Cs dp rback : ℝ) (hDI : 0 < DI) (hCinf : 0 < Cinf) (hRs : 0 < Rs)
    (hKeq : 0 < Keq) (hCs : 0 < Cs) (hdp : 0 < dp)
    (erback : rback = 4 * π * Rs * DI * Cinf * Cs / (Keq * Cs * Cinf)) :
    dp / rback = dp * Keq / (4 * π * Rs * DI) := by
  subst erback
  field_simp

end CaptureRateAndMigrationLengthOf
